import Mathlib

/-!
# Periodic radical density in a discharge with multilevel power pulsing

The power of a discharge steps periodically through several levels. Within each level, a radical has a constant source S and a constant first-order loss rate g, so its volume-averaged density n obeys dn/dt = g(S/g − n), where S/g is the level's steady density. The density is continuous at each switch.

For a single level, gg is the loss rate, n1 the steady density, x the density at the start of the level, t the time since that start, and seg the density at time t.

For a cycle of three levels, t1, t2, t3 are the durations, n1, n2, n3 the steady densities and g1, g2, g3 the loss rates, all positive; xv0 is the periodic density at the start of level 1. The comments abbreviate a1 = exp(−g1·t1), a2 = exp(−g2·t2) and a3 = exp(−g3·t3).
-/

open Real

namespace PeriodicRadicalDensityInADischarge

/-- Within one level, the density seg = n1 + (x − n1)·exp(−gg·t) satisfies the particle balance: its derivative with respect to t equals gg·(n1 − seg). -/
theorem exponential_relaxation_satisfies_particle_balance (gg n1 x t seg : ℝ) (hgg : 0 < gg) (hn1 : 0 < n1) (hx : 0 < x) (ht : 0 < t)
    (eseg : seg = n1 + (x - n1) * exp ((-gg) * t)) :
    deriv (fun t ↦ n1 + (x - n1) * exp ((-gg) * t)) t = gg * (n1 - seg) := by
  subst eseg
  have hder : HasDerivAt (fun t ↦ n1 + (x - n1) * exp ((-gg) * t)) _ t :=
    (((hasDerivAt_id' _).const_mul (-gg)).exp.const_mul (x - n1)).const_add n1
  rw [hder.deriv]
  ring

/-- For three levels, each with its own loss rate, take the starting density xv0 = [n1(1 − a1)·a2·a3 + n2(1 − a2)·a3 + n3(1 − a3)] / (1 − a1·a2·a3), with nonzero denominator. Exponential relaxation toward n1, n2 and n3 in turn, for the times t1, t2 and t3, brings the density back to xv0. -/
theorem three_level_starting_density_returns_after_one_period (t1 t2 t3 n1 n2 n3 g1 g2 g3 xv0 : ℝ) (ht1 : 0 < t1) (ht2 : 0 < t2) (ht3 : 0 < t3)
    (hn1 : 0 < n1) (hn2 : 0 < n2) (hn3 : 0 < n3) (hg1 : 0 < g1) (hg2 : 0 < g2) (hg3 : 0 < g3)
    (hne : 1 - exp ((-g1) * t1) * exp ((-g2) * t2) * exp ((-g3) * t3) ≠ 0)
    (exv0 : xv0 = (n1 * (1 - exp ((-g1) * t1)) * exp ((-g2) * t2) * exp ((-g3) * t3) + n2 * (1 - exp ((-g2) * t2)) * exp ((-g3) * t3) + n3 * (1 - exp ((-g3) * t3))) / (1 - exp ((-g1) * t1) * exp ((-g2) * t2) * exp ((-g3) * t3))) :
    n3 + (n2 + (n1 + (xv0 - n1) * exp ((-g1) * t1) - n2) * exp ((-g2) * t2) - n3) * exp ((-g3) * t3) = xv0 := by
  subst exv0
  grind

end PeriodicRadicalDensityInADischarge
